import Mathlib

/-!
# Algebra of the Heitler–London triplet–singlet splitting and its sign change in H₂ and Li₂⁴⁺

Two electrons move around two clamped nuclei of charge Zs, a distance R apart. Write r = ρ = Zs·R/a₀, Ls = γ+ln ρ (γ is Euler's constant) and Pp = 1+ρ+ρ²/3. The 1s orbitals have overlap w = Pp·exp(−ρ). Qs and Xs are minus the direct and exchange matrix elements, so the Heitler–London singlet (+) and triplet (−) energies, in hartrees, are a common constant minus (Qs±Xs)/(1±w²). The splitting, triplet minus singlet, is 2(Zs²·A+Zs·B)/(1−w⁴), with A from electron–nucleus attraction and B from electron repulsion.

These large-ρ forms are taken as given: exp(2ρ)A ≈ 4ρ³/9+4ρ²/3, exp(2ρ)B ≈ (8/45−2Ls/15)ρ³+(7/6−4Ls/5)ρ², and splitting ≈ ρ³exp(−2ρ)(G₀+G₁/ρ), where G₀ = 8Zs²/9+16Zs/45−4Zs·Ls/15. G1L denotes G₁. The variables t and u are fractional positions along the internuclear axis, along which the overlap density has the normalized large-ρ distribution p(t) = 6t(1−t).
-/

open Real

namespace AlgebraOfTheHeitlerLondonTriplet

/-- For positive w, Qs and Xs and nonzero denominators, the singlet energy minus the triplet energy, (Qs − Xs)/(1 − w²) − (Qs + Xs)/(1 + w²), equals 2(Qs·w² − Xs)/(1 − w⁴). -/
theorem singlet_triplet_difference_over_common_denominator (w Qs Xs : ℝ) (hw : 0 < w) (hQs : 0 < Qs) (hXs : 0 < Xs) (hne : 1 - w ^ 2 ≠ 0)
    (hne1 : 1 - w ^ 4 ≠ 0) :
    (Qs - Xs) / (1 - w ^ 2) - (Qs + Xs) / (1 + w ^ 2) = 2 * (Qs * w ^ 2 - Xs) / (1 - w ^ 4) := by
  field_simp
  ring

/-- The factor 1 + ρ − Pp/ρ, which occurs in the attraction term at large distance, equals 2ρ/3 − 1/ρ. -/
theorem attraction_factor_simplifies (r Pp : ℝ) (hr : 0 < r) (ePp : Pp = 1 + r + r ^ 2 / 3) :
    1 + r - Pp / r = 2 * r / 3 - 1 / r := by
  subst ePp
  field_simp
  ring

/-- The ρ² coefficients 4/3 of the attraction and 7/6 − 4Ls/5 of the repulsion, weighted by Zs² and Zs, added and doubled, give G₁ = 8Zs²/3 + 7Zs/3 − 8Zs·Ls/5. -/
theorem g1_from_attraction_and_repulsion_coefficients (Zs Ls G1L : ℝ) (hZs : 0 < Zs) (hLs : 0 < Ls)
    (eG1L : G1L = 8 * Zs ^ 2 / 3 + 7 * Zs / 3 - 8 * Zs * Ls / 5) :
    2 * (Zs ^ 2 * 4 / 3 + Zs * (7 / 6 - 4 * Ls / 5)) = G1L := by
  subst eG1L
  ring

/-- For H₂, with Zs = 1, the leading coefficient G₀ of the splitting equals 56/45 − 4Ls/15. -/
theorem g0_for_h2 (Ls : ℝ) (hLs : 0 < Ls) :
    8 * 1 ^ 2 / 9 + 16 * 1 / 45 - 4 * 1 * Ls / 15 = 56 / 45 - 4 * Ls / 15 := by
  ring

/-- For Li₂⁴⁺, with Zs = 3, the leading coefficient G₀ of the splitting equals 136/15 − 4Ls/5. -/
theorem g0_for_li2_four_plus (Ls : ℝ) (hLs : 0 < Ls) :
    8 * 3 ^ 2 / 9 + 16 * 3 / 45 - 4 * 3 * Ls / 15 = 136 / 15 - 4 * Ls / 5 := by
  ring

/-- The difference p(t) − p(u) of the axial distribution of the overlap density at two positions factors as 6(t − u)(1 − t − u). -/
theorem axial_overlap_distribution_difference_factors (u t : ℝ) (hu : 0 < u) (ht : 0 < t) :
    6 * t * (1 - t) - 6 * u * (1 - u) = 6 * (t - u) * (1 - t - u) := by
  ring

/-- The coefficient of ρ³exp(−2ρ) in the two-electron exchange integral, written as the factor 6Ls/5 − 3/5 from the overlap density times the factor 1/9 from w²/ρ, equals 2Ls/15 − 1/15. -/
theorem exchange_integral_leading_coefficient_simplifies (Ls : ℝ) (hLs : 0 < Ls) :
    (6 * Ls / 5 - 3 / 5) / 9 = 2 * Ls / 15 - 1 / 15 := by
  ring

/-- The ratio −B/A, formed from the ρ³ coefficients 8/45 − 2Ls/15 and 4/9 alone, equals 3Ls/10 − 2/5. -/
theorem leading_repulsion_to_attraction_ratio (Ls : ℝ) (hLs : 0 < Ls) :
    (-(8 / 45 - 2 * Ls / 15)) / (4 / 9) = 3 * Ls / 10 - 2 / 5 := by
  ring

/-- The leading coefficient G₀ of the splitting vanishes at Ls = (10Zs + 4)/3. -/
theorem g0_vanishes_at_critical_logarithm (Zs : ℝ) (hZs : 0 < Zs) :
    8 * Zs ^ 2 / 9 + 16 * Zs / 45 - 4 * Zs * ((10 * Zs + 4) / 3) / 15 = 0 := by
  ring

/-- At Ls = (10Zs + 4)/3, where G₀ vanishes, the correction coefficient G₁ equals −8Zs²/3 + Zs/5. -/
theorem g1_at_zero_of_g0 (Zs : ℝ) (hZs : 0 < Zs) :
    8 * Zs ^ 2 / 3 + 7 * Zs / 3 - 8 * Zs * ((10 * Zs + 4) / 3) / 5 = (-8) * Zs ^ 2 / 3 + Zs / 5 := by
  ring

/-- The expression 15G₁/(4Zs) at Ls = (10Zs + 4)/3, which is the first-order shift in ρ of the zero of the splitting from the zero of G₀, equals −10Zs + 3/4. -/
theorem first_order_shift_of_sign_change (Zs : ℝ) (hZs : 0 < Zs) :
    15 / (4 * Zs) * (8 * Zs ^ 2 / 3 + 7 * Zs / 3 - 8 * Zs * ((10 * Zs + 4) / 3) / 5) = (-10) * Zs + 3 / 4 := by
  field_simp
  ring

end AlgebraOfTheHeitlerLondonTriplet
